import Mathlib

/-!
# The one-dimensional KKR band equation at negative energy

An electron moves in a chain of identical, symmetric, non-overlapping wells with period a, in Hartree atomic units. At negative energy E = −q²/2, with q > 0, the Korringa-Kohn-Rostoker (KKR) band equation, taken here as a premise, reads

cos(ka) = (1/w + wS₀S₁)/(S₀ + S₁).

Here k is the Bloch wave number and w = e^(−qa). The quantities S₀ = e^(2iδ₀) and S₁ = e^(2iδ₁) are the even and odd scattering matrix elements of one well, with phase shifts δ₀ and δ₁. They are real at negative energy.

In the theorems, ww is w, s0 is S₀, s1 is S₁, th is the Bloch phase θ = ka, and Fs is the right side F of the band equation. The symbol rhsTB is w(cos θ − wS₁)/(1 − wS₁ cos θ), the expression for 1/S₀ from which the tight-binding expansion starts.
-/

open Real

namespace TheOneDimensionalKkrBandEquation

/-- For positive w, S₀ and S₁, the right side F of the band equation satisfies F − 1 = (1 − wS₀)(1 − wS₁)/[w(S₀ + S₁)]. -/
theorem band_function_sub_one_factorises (ww s0 s1 Fs : ℝ) (hww : 0 < ww) (hs0 : 0 < s0) (hs1 : 0 < s1)
    (eFs : Fs = (1 / ww + ww * s0 * s1) / (s0 + s1)) :
    Fs - 1 = (1 - ww * s0) * (1 - ww * s1) / (ww * (s0 + s1)) := by
  subst eFs
  field_simp
  ring

/-- For positive w, S₀ and S₁, the right side F of the band equation satisfies F + 1 = (1 + wS₀)(1 + wS₁)/[w(S₀ + S₁)]. -/
theorem band_function_add_one_factorises (ww s0 s1 Fs : ℝ) (hww : 0 < ww) (hs0 : 0 < s0) (hs1 : 0 < s1)
    (eFs : Fs = (1 / ww + ww * s0 * s1) / (s0 + s1)) :
    Fs + 1 = (1 + ww * s0) * (1 + ww * s1) / (ww * (s0 + s1)) := by
  subst eFs
  field_simp
  ring

/-- For positive θ, w and S₁, if S₀ is the reciprocal of w(cos θ − wS₁)/(1 − wS₁ cos θ), then the right side of the band equation equals cos θ. This fraction, its denominator and S₀ + S₁ are assumed to be nonzero. -/
theorem reciprocal_s0_formula_satisfies_band_equation (th ww s1 rhsTB : ℝ) (hth : 0 < th) (hww : 0 < ww) (hs1 : 0 < s1)
    (hne : 1 - ww * s1 * cos th ≠ 0) (hne1 : 1 / rhsTB + s1 ≠ 0) (hne2 : rhsTB ≠ 0)
    (erhsTB : rhsTB = ww * (cos th - ww * s1) / (1 - ww * s1 * cos th)) :
    (1 / ww + ww * (1 / rhsTB) * s1) / (1 / rhsTB + s1) = cos th := by
  subst erhsTB
  grind

end TheOneDimensionalKkrBandEquation
